import Mathlib

/-!
# Interface charge and doping of a bonded n-type junction from its barrier under bias

Two identical bonded n-type crystals hold a fixed negative interface charge without a dipole. Assume uniform, fully ionised donors and the depletion approximation, with the whole bias v dropping across the depleted layers. Here q is the elementary charge, n the donor density, ep the permittivity and w the total depleted width. By neutrality, n·w is the number of interface charges per area. The depleted widths are xa = w/2 − ep·v/(q·n·w) on the negatively biased (forward) side and xb = w/2 + ep·v/(q·n·w) on the reverse side; a width x bends the bands by q·n·x²/(2·ep). The zero-bias band bending is p0 = q·(n·w)²/(8·ep·n), also written p; the model applies for 0 ≤ v ≤ 4·p0. The capacitance per area is k, and mm is the slope of the forward barrier plus v/2 against v².
-/

open Real

namespace InterfaceChargeAndDopingOfA

/-- The depleted widths xa and xb of the two sides add up to the total width w. -/
theorem depleted_widths_sum_to_total_width (v q n ep w xa xb : ℝ) (hv : 0 < v) (hq : 0 < q) (hn : 0 < n) (hep : 0 < ep) (hw : 0 < w)
    (exa : xa = w / 2 - ep * v / (q * n * w)) (exb : xb = w / 2 + ep * v / (q * n * w)) :
    xa + xb = w := by
  subst exb exa
  ring

/-- With the depleted widths xa and xb, the band bending on the reverse side exceeds that on the forward side by the bias v. -/
theorem band_bending_difference_eq_bias (v q n ep w xa xb : ℝ) (hv : 0 < v) (hq : 0 < q) (hn : 0 < n) (hep : 0 < ep) (hw : 0 < w)
    (exa : xa = w / 2 - ep * v / (q * n * w)) (exb : xb = w / 2 + ep * v / (q * n * w)) :
    q * n * (xb ^ 2 - xa ^ 2) / (2 * ep) = v := by
  subst exb exa
  field_simp
  ring

/-- The forward barrier, which is the band bending over the width xa, equals p0·(1 − v/(4·p0))². -/
theorem forward_barrier_parabolic_in_bias (v q n ep w p0 xa : ℝ) (hv : 0 < v) (hq : 0 < q) (hn : 0 < n) (hep : 0 < ep) (hw : 0 < w)
    (ep0 : p0 = q * (n * w) ^ 2 / (8 * ep * n)) (exa : xa = w / 2 - ep * v / (q * n * w)) :
    q * n * xa ^ 2 / (2 * ep) = p0 * (1 - v / (4 * p0)) ^ 2 := by
  subst exa ep0
  field_simp
  ring

/-- At the bias 4·p0, the forward depleted width plus w equals w, so the forward width is zero. -/
theorem forward_width_vanishes_at_critical_bias (q n ep w p0 : ℝ) (hq : 0 < q) (hn : 0 < n) (hep : 0 < ep) (hw : 0 < w)
    (ep0 : p0 = q * (n * w) ^ 2 / (8 * ep * n)) :
    w / 2 - ep * (4 * p0) / (q * n * w) + w = w := by
  subst ep0
  field_simp
  ring

/-- The capacitance per area, taken as the bias derivative of the reverse-side depletion charge per area q·n·xb at fixed w, equals ep/w. -/
theorem capacitance_eq_permittivity_div_total_width (v q n ep w : ℝ) (hv : 0 < v) (hq : 0 < q) (hn : 0 < n) (hep : 0 < ep) (hw : 0 < w) :
    deriv (fun v ↦ q * n * (w / 2 + ep * v / (q * n * w))) v = ep / w := by
  have hder : HasDerivAt (fun v ↦ q * n * (w / 2 + ep * v / (q * n * w))) _ v :=
    ((((hasDerivAt_id' _).const_mul ep).div_const (q * n * w)).const_add (w / 2)).const_mul (q * n)
  rw [hder.deriv]
  field_simp

/-- The number of interface charges per area, n·w, equals 8·p0/q times the capacitance per area ep/w. -/
theorem interface_density_from_bending_and_capacitance (q n ep w p0 : ℝ) (hq : 0 < q) (hn : 0 < n) (hep : 0 < ep) (hw : 0 < w)
    (ep0 : p0 = q * (n * w) ^ 2 / (8 * ep * n)) :
    8 * p0 * (ep / w) / q = n * w := by
  subst ep0
  field_simp

/-- The donor density n equals 8·p0/(q·ep) times the square of the capacitance per area ep/w. -/
theorem donor_density_from_bending_and_capacitance (q n ep w p0 : ℝ) (hq : 0 < q) (hn : 0 < n) (hep : 0 < ep) (hw : 0 < w)
    (ep0 : p0 = q * (n * w) ^ 2 / (8 * ep * n)) :
    8 * p0 * (ep / w) ^ 2 / (q * ep) = n := by
  subst ep0
  field_simp

/-- The forward barrier plus half the bias is a linear function of v², with intercept p and slope 1/(16·p). -/
theorem barrier_plus_half_bias_linear_in_bias_squared (v p : ℝ) (hv : 0 < v) (hp : 0 < p) :
    p * (1 - v / (4 * p)) ^ 2 + v / 2 = p + v ^ 2 / (16 * p) := by
  field_simp
  ring

/-- The derivative of the forward barrier with respect to the bias is −1/2 at zero bias, for any positive zero-bias band bending p. -/
theorem barrier_initial_slope_eq_neg_half (p : ℝ) (hp : 0 < p) :
    deriv (fun v ↦ p * (1 - v / (4 * p)) ^ 2) 0 = (-1) / 2 := by
  have hder : HasDerivAt (fun v ↦ p * (1 - v / (4 * p)) ^ 2) _ 0 :=
    ((((hasDerivAt_id' _).div_const (4 * p)).const_sub 1).fun_pow 2).const_mul p
  rw [hder.deriv]
  grind

/-- The zero-bias band bending inferred from the slope mm, 1/(16·mm), has derivative −16·p² with respect to mm at mm = 1/(16·p). -/
theorem deriv_zero_bias_bending_wrt_slope (p : ℝ) (hp : 0 < p) :
    deriv (fun mm ↦ 1 / (16 * mm)) (1 / (16 * p)) = (-16) * p ^ 2 := by
  have hder : HasDerivAt (fun mm ↦ 1 / (16 * mm)) _ (1 / (16 * p)) :=
    (hasDerivAt_const _ 1).fun_div ((hasDerivAt_id' _).const_mul 16) (by positivity)
  rw [hder.deriv]
  field_simp
  ring

/-- At fixed capacitance per area k, p times the derivative with respect to p of the logarithm of the interface density 8·p·k/q equals 1. -/
theorem interface_density_log_sensitivity_to_bending_eq_one (q p k : ℝ) (hq : 0 < q) (hp : 0 < p) (hk : 0 < k) :
    p * deriv (fun p ↦ log (8 * p * k / q)) p = 1 := by
  have hder : HasDerivAt (fun p ↦ log (8 * p * k / q)) _ p :=
    ((((hasDerivAt_id' _).const_mul 8).mul_const k).div_const q).log (by positivity)
  rw [hder.deriv]
  field_simp

/-- At fixed zero-bias band bending p, k times the derivative with respect to k of the logarithm of the interface density 8·p·k/q equals 1. -/
theorem interface_density_log_sensitivity_to_capacitance_eq_one (q p k : ℝ) (hq : 0 < q) (hp : 0 < p) (hk : 0 < k) :
    k * deriv (fun k ↦ log (8 * p * k / q)) k = 1 := by
  have hder : HasDerivAt (fun k ↦ log (8 * p * k / q)) _ k :=
    (((hasDerivAt_id' _).const_mul (8 * p)).div_const q).log (by positivity)
  rw [hder.deriv]
  field_simp

end InterfaceChargeAndDopingOfA
